import Mathlib

/-!
# Low-bias heating noise and Fano factor on the e²/3h plateau of a ν = 2/3 edge with long arms

A point contact on a reconstructed ν = 2/3 quantum Hall edge carries the current I = g₀V at bias V, with g₀ = e²/3h. Neutral modes carry Joule heat upstream, producing excess noise S. Here lam is the arm length divided by the charge equilibration length at bath temperature T, and y = eV/(6πk_BT).

Two model results for weak intermode tunnelling, lam ≫ 1 and y ≪ 1 are taken as given. Linearized heat transport gives S = (9/4)g₀k_BT·y²N, with N ≈ 6·lam/7. Nonlinear heat transport gives S = 2g₀k_BT[(1 + y²/y_×²)^(3/8) − 1], with 1/y_×² = 18·lam/7. For y ≪ y_× the bracket is approximately (3/8)y²/y_×². The Fano factor S/(2eI) equals the bracket divided by 6πy. The theorems are algebraic identities for these leading terms.
-/

open Real

namespace LowBiasHeatingNoiseAndFano

/-- In units of g₀k_BT, the low-bias term 2·(3/8)·y²·(18·lam/7) of the nonlinear heating noise equals the long-arm term (9/4)·y²·(6·lam/7) of the linearized noise. -/
theorem long_arm_noise_leading_terms_agree (lam y : ℝ) (hlam : 0 < lam) (hy : 0 < y) :
    2 * (3 / 8) * y ^ 2 * 18 * lam / 7 = 9 / 4 * y ^ 2 * 6 * lam / 7 := by
  ring

/-- The leading low-bias term of the Fano factor for long arms, (3/8)·(18·lam/7)·y² divided by 6πy, equals 9·lam·y/(56π). -/
theorem long_arm_low_bias_fano_factor_term (lam y : ℝ) (hlam : 0 < lam) (hy : 0 < y) :
    3 / 8 * (18 * lam / 7) * y ^ 2 / (6 * π * y) = 9 * lam * y / (56 * π) := by
  field_simp
  ring

end LowBiasHeatingNoiseAndFano
